import Mathlib

/-!
# Photovoltage and apparent barrier of a metal island on p-type silicon

An unwired metal island on grounded p-type silicon charges negatively under X-rays. The model assumes a constant photocurrent density J_ph, a constant capacitance C per unit area, and holes that cross a bias-independent barrier by thermionic emission alone. The dark current scale is J₀ = A*T² exp(−qφ_B/kT), with hole barrier φ_B in volts and effective Richardson constant A*.

In the first theorem, j = J_ph/J₀, and s is the time since the light was switched on, divided by CkT/(qJ₀). The island starts uncharged. Its forward voltage V is positive when the island is negative, and u = qV/kT is the negative logarithm being differentiated.

In the second theorem, t = kT/q is the thermal voltage, psi = φ_B, and r = J_ph/(A*T²). The differentiated function is the steady-state apparent barrier, obtained from a silicon core level referred to the substrate Fermi level.
-/

open Real

namespace PhotovoltageAndApparentBarrierOfA

/-- The explicit time course of the island's reduced voltage u satisfies the charging equation du/ds = j − (exp(u) − 1). -/
theorem island_voltage_satisfies_charging_equation (s j : ℝ) (hs : 0 < s) (hj : 0 < j) :
    deriv (fun s ↦ -log ((1 + j * exp ((-(1 + j)) * s)) / (1 + j))) s = 1 + j - (1 + j) / (1 + j * exp ((-(1 + j)) * s)) := by
  have hder : HasDerivAt (fun s ↦ -log ((1 + j * exp ((-(1 + j)) * s)) / (1 + j))) _ s :=
    ((((((hasDerivAt_id' _).const_mul (-(1 + j))).exp.const_mul j).const_add 1).div_const (1 + j)).log (by positivity)).fun_neg
  rw [hder.deriv]
  field_simp
  ring

/-- The derivative of the apparent barrier with respect to the true barrier, at fixed temperature and photocurrent, is J₀/(J₀ + J_ph). -/
theorem deriv_apparent_barrier_wrt_true_barrier (t psi r : ℝ) (ht : 0 < t) (hpsi : 0 < psi) (hr : 0 < r) :
    deriv (fun psi ↦ (-t) * log (exp ((-psi) / t) + r)) psi = exp ((-psi) / t) / (exp ((-psi) / t) + r) := by
  have hder : HasDerivAt (fun psi ↦ (-t) * log (exp ((-psi) / t) + r)) _ psi :=
    ((((hasDerivAt_id' _).fun_neg.div_const t).exp.add_const r).log (by positivity)).const_mul (-t)
  rw [hder.deriv]
  field_simp

end PhotovoltageAndApparentBarrierOfA
